import Mathlib

/-!
# Threshold shift of a leaking floating-gate cell under staircase programming

A floating gate at potential vf lies between a channel at zero potential and a control gate at voltage Vc. The tunnel oxide (capacitance c1, conductance g1) separates it from the channel, the blocking layer (c2, g2) from the control gate. Both layers are ohmic; work-function offsets and charge inside the dielectrics are neglected. The threshold shift, relative to the neutral floating gate, is x0 at time zero and xt at time tt after that, with Vc constant. Its balance value is sS·Vc, and tS is its time constant.

In staircase programming, Vc is the voltage of the present step and D the rise per step. The step duration divided by the time constant is z, and qz = exp(−z). The balance shift per control-gate volt is now called sl, and Lz = D/(exp(z) − 1) is the voltage lag.
-/

open Real

namespace ThresholdShiftOfALeakingFloating

/-- At constant control-gate voltage, a threshold shift that relaxes exponentially from x0 towards sS·Vc with time constant tS satisfies the rate equation of the cell: c2 times its time derivative equals the tunnel-oxide current minus the blocking-layer current. -/
theorem exponential_relaxation_satisfies_rate_equation (c1 c2 g1 g2 Vc x0 tt sS tS xt vf : ℝ) (hc1 : 0 < c1) (hc2 : 0 < c2) (hg1 : 0 < g1)
    (hg2 : 0 < g2) (hVc : 0 < Vc) (hx0 : 0 < x0) (htt : 0 < tt)
    (esS : sS = 1 - g2 * (c1 + c2) / (c2 * (g1 + g2))) (etS : tS = (c1 + c2) / (g1 + g2))
    (ext : xt = sS * Vc + (x0 - sS * Vc) * exp ((-tt) / tS))
    (evf : vf = c2 / (c1 + c2) * (Vc - xt)) :
    c2 * deriv (fun tt ↦ (1 - g2 * (c1 + c2) / (c2 * (g1 + g2))) * Vc + (x0 - (1 - g2 * (c1 + c2) / (c2 * (g1 + g2))) * Vc) * exp ((-tt) / ((c1 + c2) / (g1 + g2)))) tt = g1 * vf - g2 * (Vc - vf) := by
  subst evf ext etS esS
  have hder : HasDerivAt (fun tt ↦ (1 - g2 * (c1 + c2) / (c2 * (g1 + g2))) * Vc + (x0 - (1 - g2 * (c1 + c2) / (c2 * (g1 + g2))) * Vc) * exp ((-tt) / ((c1 + c2) / (g1 + g2)))) _ tt :=
    (((hasDerivAt_id' _).fun_neg.div_const ((c1 + c2) / (g1 + g2))).exp.const_mul (x0 - (1 - g2 * (c1 + c2) / (c2 * (g1 + g2))) * Vc)).const_add ((1 - g2 * (c1 + c2) / (c2 * (g1 + g2))) * Vc)
  rw [hder.deriv]
  field_simp
  ring

/-- The straight line sl·(Vc − Lz) for the threshold shift satisfies the staircase recursion, in which the shift at the end of a step is qz times the previous shift plus (1 − qz) times the balance value sl·Vc. -/
theorem straight_line_satisfies_staircase_recursion (Vc z D sl Lz qz : ℝ) (hVc : 0 < Vc) (hz : 0 < z) (hD : 0 < D) (hsl : 0 < sl)
    (hne : exp z - 1 ≠ 0) (eLz : Lz = D / (exp z - 1)) (eqz : qz = exp (-z)) :
    sl * (Vc - Lz) = qz * sl * (Vc - D - Lz) + (1 - qz) * sl * Vc := by
  subst eqz eLz
  simp only [Real.exp_add, Real.exp_sub, Real.exp_neg]
  field_simp
  ring

end ThresholdShiftOfALeakingFloating
